import Mathlib

/-!
# Gate-to-source-wall capacitance of a fin array: height and pitch

A periodic array of rectangular fins stands on an isolation surface. The gate fills the gaps between the fins and rises above their tops. Its face lies opposite a flat, parallel source wall at distance s, across a spacer of uniform permittivity ε. No electric flux leaves the spacer through its other boundaries, so the capacitance per fin is ε/s times the gate face area per fin.

The symbols are the fin pitch p, the fin width w, the fin height z and the overtop g, which is the height of the gate above the fin top. The gate face area per fin is p(z + g) − zw. The effective channel width per fin, two sidewalls and the top, is 2z + w. Area divided by channel width, times ε/s, is the capacitance per effective channel width.
-/

open Real

namespace GateToSourceWallCapacitanceOf

/-- The gate face area per effective channel width is the height-independent part (p − w)/2 plus a term p(g − g*)/(2z + w). Here g* = w(p − w)/(2p) is the threshold overtop. -/
theorem face_area_per_channel_width_eq_constant_add_overtop_term (p w z g : ℝ) (hp : 0 < p) (hw : 0 < w) (hz : 0 < z) (hg : 0 < g) :
    (p * (z + g) - z * w) / (2 * z + w) = (p - w) / 2 + p * (g - w * (p - w) / (2 * p)) / (2 * z + w) := by
  field_simp
  ring

/-- The derivative of the gate face area per effective channel width with respect to the fin height is −2p(g − g*)/(2z + w)², with the threshold overtop g* = w(p − w)/(2p). -/
theorem deriv_face_area_per_channel_width_wrt_fin_height (p w z g : ℝ) (hp : 0 < p) (hw : 0 < w) (hz : 0 < z) (hg : 0 < g) :
    deriv (fun z ↦ (p * (z + g) - z * w) / (2 * z + w)) z = (-2) * p * (g - w * (p - w) / (2 * p)) / (2 * z + w) ^ 2 := by
  have hder : HasDerivAt (fun z ↦ (p * (z + g) - z * w) / (2 * z + w)) _ z :=
    ((((hasDerivAt_id' _).add_const g).const_mul p).fun_sub ((hasDerivAt_id' _).mul_const w)).fun_div (((hasDerivAt_id' _).const_mul 2).add_const w) (by positivity)
  rw [hder.deriv]
  field_simp
  ring

/-- The derivative of the gate face area per effective channel width with respect to the pitch is the total gate height z + g divided by the effective channel width 2z + w. -/
theorem deriv_face_area_per_channel_width_wrt_pitch (p w z g : ℝ) (hp : 0 < p) (hw : 0 < w) (hz : 0 < z) (hg : 0 < g) :
    deriv (fun p ↦ (p * (z + g) - z * w) / (2 * z + w)) p = (z + g) / (2 * z + w) := by
  have hder : HasDerivAt (fun p ↦ (p * (z + g) - z * w) / (2 * z + w)) _ p :=
    (((hasDerivAt_id' _).mul_const (z + g)).sub_const (z * w)).div_const (2 * z + w)
  rw [hder.deriv]
  ring

/-- For a nonzero gate face area, its relative response to the pitch (pitch times the derivative of the area with respect to pitch, divided by the area) equals p(z + g), the full rectangle of one period, divided by the face area. -/
theorem relative_response_of_face_area_to_pitch (p w z g : ℝ) (hp : 0 < p) (hw : 0 < w) (hz : 0 < z) (hg : 0 < g)
    (hne : p * (z + g) - z * w ≠ 0) :
    p * deriv (fun p ↦ p * (z + g) - z * w) p / (p * (z + g) - z * w) = p * (z + g) / (p * (z + g) - z * w) := by
  have hder : HasDerivAt (fun p ↦ p * (z + g) - z * w) _ p :=
    ((hasDerivAt_id' _).mul_const (z + g)).sub_const (z * w)
  rw [hder.deriv]
  ring

end GateToSourceWallCapacitanceOf
